import Mathlib

/-!
# Temperature of fastest growth of a cristobalite layer in silica glass

A planar cristobalite layer grows into silica glass, treated as an undercooled melt with the crystal's heat capacity. SiO₂ units attach in one thermally activated step and detach according to detailed balance. Ts is the absolute temperature, Tms the melting temperature, ks Boltzmann's constant, Hs the melting enthalpy per unit, and Qs the activation enthalpy of attachment. Further, ep = Hs/Qs, and ys = (Qs/ks)(1/Ts−1/Tms) is the reduced undercooling.

The following expressions are taken as given. Crystallisation releases the Gibbs energy Δg = Hs−Ts·Hs/Tms per unit. The front velocity u is a temperature-independent multiple of φ(ys) = exp(−ys)(1−exp(−ep·ys)). Its maximum u* lies at y* = ln(1+ep)/ep, corresponding to the temperature T* = 1/(1/Tms+(ks/Hs)·ln(1+Hs/Qs)). At an offset ds from this peak, ys = y*+ds, the relative velocity is u/u* = ((1+ep)·exp(−ds)−exp(−(1+ep)·ds))/ep.
-/

open Real

namespace TemperatureOfFastestGrowthOfA

/-- The derivative of the reduced front velocity φ with respect to the reduced undercooling ys is exp(−ys)·((1 + ep)·exp(−ep·ys) − 1). -/
theorem deriv_reduced_growth_velocity (ep ys : ℝ) (hep : 0 < ep) (hys : 0 < ys) :
    deriv (fun ys ↦ exp (-ys) * (1 - exp ((-ep) * ys))) ys = exp (-ys) * ((1 + ep) * exp ((-ep) * ys) - 1) := by
  have hder : HasDerivAt (fun ys ↦ exp (-ys) * (1 - exp ((-ep) * ys))) _ ys :=
    (hasDerivAt_id' _).fun_neg.exp.fun_mul (((hasDerivAt_id' _).const_mul (-ep)).exp.const_sub 1)
  rw [hder.deriv]
  ring

/-- The function ep·ys·exp(−ys), which is the form of φ to first order in ep, has the derivative ep·(1 − ys)·exp(−ys) with respect to ys. -/
theorem deriv_small_melting_enthalpy_form (ep ys : ℝ) (hep : 0 < ep) (hys : 0 < ys) :
    deriv (fun ys ↦ ep * ys * exp (-ys)) ys = ep * (1 - ys) * exp (-ys) := by
  have hder : HasDerivAt (fun ys ↦ ep * ys * exp (-ys)) _ ys :=
    ((hasDerivAt_id' _).const_mul ep).fun_mul (hasDerivAt_id' _).fun_neg.exp
  rw [hder.deriv]
  ring

/-- The expression for u/u* at the offset +ds (cold side of the peak) minus the same expression at −ds (hot side) equals (2/ep)·(sinh((1 + ep)·ds) − (1 + ep)·sinh(ds)). -/
theorem cold_minus_hot_relative_velocity_eq_sinh_difference (ep ds : ℝ) (hep : 0 < ep) (hds : 0 < ds) :
    ((1 + ep) * exp (-ds) - exp ((-(1 + ep)) * ds)) / ep - ((1 + ep) * exp ds - exp ((1 + ep) * ds)) / ep = 2 / ep * (sinh ((1 + ep) * ds) - (1 + ep) * sinh ds) := by
  simp only [Real.sinh_eq, Real.cosh_eq, Real.tanh_eq_sinh_div_cosh]
  field_simp
  ring

/-- At fixed melting enthalpy and melting temperature, the derivative of the peak temperature T* with respect to the attachment barrier Qs is ks·T*²/(Qs·(Qs + Hs)). -/
theorem deriv_peak_temperature_wrt_barrier (Hs Qs ks Tms : ℝ) (hHs : 0 < Hs) (hQs : 0 < Qs) (hks : 0 < ks) (hTms : 0 < Tms)
    (hne : 1 / Tms + ks / Hs * log (1 + Hs / Qs) ≠ 0)
    (hne1 : (1 / Tms + ks / Hs * log (1 + Hs / Qs)) ^ 2 * Qs * (Qs + Hs) ≠ 0) :
    deriv (fun Qs ↦ 1 / (1 / Tms + ks / Hs * log (1 + Hs / Qs))) Qs = ks / ((1 / Tms + ks / Hs * log (1 + Hs / Qs)) ^ 2 * Qs * (Qs + Hs)) := by
  have hder : HasDerivAt (fun Qs ↦ 1 / (1 / Tms + ks / Hs * log (1 + Hs / Qs))) _ Qs :=
    (hasDerivAt_const _ 1).fun_div ((((((hasDerivAt_const _ Hs).fun_div (hasDerivAt_id' _) (by positivity)).const_add 1).log (by positivity)).const_mul (ks / Hs)).const_add (1 / Tms)) hne
  rw [hder.deriv]
  field_simp
  ring

end TemperatureOfFastestGrowthOfA
